import Mathlib

/-!
# Resistivity of a two-dimensional semimetal with electron-hole friction

A uniform two-dimensional semimetal carries a steady current in a weak electric field, without a magnetic field. Electrons (charge −e) and holes (charge +e) have sheet densities n and p; at equal densities, n stands for both. Disorder damps each species: ae and ah are the electron and hole masses, each divided by that species' disorder relaxation time. Friction between the species exerts a force per area of size n·p·xi times their relative drift velocity, which defines xi. Balancing the forces gives the sheet resistivity ρ through

e²ρ = (ae·ah + xi·(n·ae + p·ah)) / (n·ah + p·ae + xi·(n − p)²).

For n ≠ p, e²ρ tends to (n·ae + p·ah)/(n − p)² as xi grows without bound. The theorems use these expressions for e²ρ as their starting point.
-/

open Real

namespace ResistivityOfATwoDimensionalSemimetal

/-- At equal electron and hole densities, the resistivity times e² is its frictionless value ae·ah/(n·(ae + ah)) plus the friction coefficient xi. -/
theorem compensated_resistivity_eq_frictionless_add_friction (n ae ah xi : ℝ) (hn : 0 < n) (hae : 0 < ae) (hah : 0 < ah) (hxi : 0 < xi)
    (hne : n * ah + n * ae + xi * (n - n) ^ 2 ≠ 0) :
    (ae * ah + xi * (n * ae + n * ah)) / (n * ah + n * ae + xi * (n - n) ^ 2) = ae * ah / (n * (ae + ah)) + xi := by
  field_simp
  ring

/-- For unequal densities, the strong-friction limit of the resistivity minus its frictionless value, times e², equals n·p·(ae + ah)² / ((n − p)²·(n·ah + p·ae)). -/
theorem strong_friction_limit_sub_frictionless_resistivity (n p ae ah : ℝ) (hn : 0 < n) (hp : 0 < p) (hae : 0 < ae) (hah : 0 < ah)
    (hne : (n - p) ^ 2 ≠ 0) (hne1 : (n - p) ^ 2 * (n * ah + p * ae) ≠ 0) :
    (n * ae + p * ah) / (n - p) ^ 2 - ae * ah / (n * ah + p * ae) = n * p * (ae + ah) ^ 2 / ((n - p) ^ 2 * (n * ah + p * ae)) := by
  grind

end ResistivityOfATwoDimensionalSemimetal
